import Mathlib

/-!
# A one-site model of the etch-rate ceiling of aluminium in chlorine

Chlorine etches aluminium to AlCl₃, whose ideal vapour is pumped away at uniform temperature. In the model, molecules stack without limit on independent sites: bare sites react at rate gg, covered sites evaporate at rate k, and incident molecules condense with probability c. With gm = gg/k and sv the vapour density over its saturation value, the steady covered fraction is (gm + sv)/(1 + gm). The ratio of bulk evaporation flux into vacuum to pumped flux at saturation is xx = cAv/(4S) (A etched area, v mean AlCl₃ speed, S pumping speed). With gh = k/(1 + xx), the covered fraction is also gg/(gg + gh), which equals the etch rate over its ceiling for gg → ∞. For pure Al₂Cl₆ vapour with equal vapour pressure, c and S, the ceiling is 2(1 + xx)/(√2 + xx) times that for AlCl₃.
-/

open Real

namespace AOneSiteModelOfThe

/-- For positive gm and sv, the net evaporation flux, which is the covered fraction minus the saturation sv, equals the etch flux gm(1 − sv)/(1 + gm). Both are in units of the bulk evaporation flux into vacuum. -/
theorem net_evaporation_flux_eq_etch_flux (gm sv : ℝ) (hgm : 0 < gm) (hsv : 0 < sv) :
    (gm + sv) / (1 + gm) - sv = gm * (1 - sv) / (1 + gm) := by
  field_simp
  ring

/-- For positive gg and fixed positive gh, the derivative of the logarithm of the relative etch rate gg/(gg + gh) with respect to gg, multiplied by gg, equals the bare fraction of the surface, 1 − gg/(gg + gh). -/
theorem log_sensitivity_of_etch_rate_eq_bare_fraction (gg gh : ℝ) (hgg : 0 < gg) (hgh : 0 < gh) :
    gg * deriv (fun gg ↦ log (gg / (gg + gh))) gg = 1 - gg / (gg + gh) := by
  have hder : HasDerivAt (fun gg ↦ log (gg / (gg + gh))) _ gg :=
    ((hasDerivAt_id' _).fun_div ((hasDerivAt_id' _).add_const gh) (by positivity)).log (by positivity)
  rw [hder.deriv]
  field_simp

/-- For positive xx, the ratio 2(1 + xx)/(√2 + xx) of the dimer ceiling to the monomer ceiling has the derivative 2(√2 − 1)/(√2 + xx)² with respect to xx. -/
theorem deriv_of_dimer_to_monomer_ceiling_ratio (xx : ℝ) (hxx : 0 < xx) :
    deriv (fun xx ↦ 2 * (1 + xx) / (√2 + xx)) xx = 2 * (√2 - 1) / (√2 + xx) ^ 2 := by
  have hder : HasDerivAt (fun xx ↦ 2 * (1 + xx) / (√2 + xx)) _ xx :=
    (((hasDerivAt_id' _).const_add 1).const_mul 2).fun_div ((hasDerivAt_id' _).const_add (√2)) (by positivity)
  rw [hder.deriv]
  ring

end AOneSiteModelOfThe
